import Mathlib

/-!
# First-order effect of a source resistance on a voltage-driven microswitch

A movable gate, initially charged to the constant source voltage U, is pulled towards its contact, and its capacitance rises from ca at the start to cb at contact. A resistance r lies between the source and the gate. The gate voltage during the motion is taken to first order in r, as U − r·U·q. Here q is the rate of change of the capacitance with time in the motion at zero resistance, that is, the derivative of the capacitance with respect to position times the gate's speed. Where ca and cb appear, q is the value at contact. The electrostatic force on the gate is half the squared gate voltage times the derivative of the capacitance with respect to position. The source work is U times the charge delivered between start and contact, and the field energy is half the capacitance times the squared gate voltage.
-/

open Real

namespace FirstOrderEffectOfASource

/-- The derivative of half the squared gate voltage with respect to the resistance, at zero resistance, is −U²·q. -/
theorem deriv_half_sq_gate_voltage_at_zero_resistance (U q : ℝ) (hU : 0 < U) (hq : 0 < q) :
    deriv (fun r ↦ (U - r * U * q) ^ 2 / 2) 0 = (-U ^ 2) * q := by
  have hder : HasDerivAt (fun r ↦ (U - r * U * q) ^ 2 / 2) _ 0 :=
    (((((hasDerivAt_id' _).mul_const U).mul_const q).const_sub U).fun_pow 2).div_const 2
  rw [hder.deriv]
  ring

/-- The derivative of the source work between start and contact with respect to the resistance, at zero resistance, is −cb·U²·q. -/
theorem deriv_source_work_at_zero_resistance (U q ca cb : ℝ) (hU : 0 < U) (hq : 0 < q) (hca : 0 < ca) (hcb : 0 < cb) :
    deriv (fun r ↦ U * (cb * (U - r * U * q) - ca * U)) 0 = (-cb) * U ^ 2 * q := by
  have hder : HasDerivAt (fun r ↦ U * (cb * (U - r * U * q) - ca * U)) _ 0 :=
    ((((((hasDerivAt_id' _).mul_const U).mul_const q).const_sub U).const_mul cb).sub_const (ca * U)).const_mul U
  rw [hder.deriv]
  ring

/-- The derivative of the field energy added between start and contact with respect to the resistance, at zero resistance, is −cb·U²·q. -/
theorem deriv_added_field_energy_at_zero_resistance (U q ca cb : ℝ) (hU : 0 < U) (hq : 0 < q) (hca : 0 < ca) (hcb : 0 < cb) :
    deriv (fun r ↦ cb * (U - r * U * q) ^ 2 / 2 - ca * U ^ 2 / 2) 0 = (-cb) * U ^ 2 * q := by
  have hder : HasDerivAt (fun r ↦ cb * (U - r * U * q) ^ 2 / 2 - ca * U ^ 2 / 2) _ 0 :=
    (((((((hasDerivAt_id' _).mul_const U).mul_const q).const_sub U).fun_pow 2).const_mul cb).div_const 2).sub_const (ca * U ^ 2 / 2)
  rw [hder.deriv]
  ring

end FirstOrderEffectOfASource
